import Mathlib

/-!
# Chemical transport of nickel as carbonyl: Stefan flow and the transport factor

Nickel is transported by Ni(s) + 4 CO(g) ⇌ Ni(CO)₄(g) along a tube of length L between two faces at different temperatures, each in equilibrium with an ideal gas at uniform pressure. Transport is steady, one-dimensional diffusion with Stefan flow, no reaction in between, and constant cD (total concentration times diffusion coefficient).

x is the carbonyl mole fraction, a its value at the cold face, y the distance from that face divided by L, and p = JL/(cD) the reduced flux, J being the reaction flux. Q = x/(1−x)⁴ is the mass-action quotient. The transport factor f = x(1−x)/(1+3x)² is p per unit difference in ln K (K: equilibrium constant) for small temperature differences. u and v are values of 4x/(1−x).

For iA(s) + kB(g) ⇌ jC(g), x is the mole fraction of C, w = j(1−x)+kx, and x(1−x)/w² replaces f.
-/

open Real

namespace ChemicalTransportOfNickelAsCarbonyl

/-- The profile x(y) = ((1+3a)·exp(−3py) − 1)/3 satisfies Fick's law with Stefan flow, −dx/dy + x(p − 4p) = p, where p and −4p are the reduced fluxes of carbonyl and CO. -/
theorem exponential_profile_satisfies_fick_law_with_stefan_flow (a y p : ℝ) (ha : 0 < a) (hy : 0 < y) (hp : 0 < p) :
    (-deriv (fun y ↦ ((1 + 3 * a) * exp ((-3) * p * y) - 1) / 3) y) + ((1 + 3 * a) * exp ((-3) * p * y) - 1) / 3 * (p - 4 * p) = p := by
  have hder : HasDerivAt (fun y ↦ ((1 + 3 * a) * exp ((-3) * p * y) - 1) / 3) _ y :=
    ((((hasDerivAt_id' _).const_mul ((-3) * p)).exp.const_mul (1 + 3 * a)).sub_const 1).div_const 3
  rw [hder.deriv]
  ring

/-- The transport factor f equals 1/16 minus the square term (1−5x)²/(16(1+3x)²). -/
theorem transport_factor_eq_one_sixteenth_sub_square (x : ℝ) (hx : 0 < x) :
    x * (1 - x) / (1 + 3 * x) ^ 2 = 1 / 16 - (1 - 5 * x) ^ 2 / (16 * (1 + 3 * x) ^ 2) := by
  field_simp
  ring

/-- The carbonyl mole fraction x = u/(4+u) satisfies 4x/(1−x) = u. -/
theorem mole_fraction_in_terms_of_u (u : ℝ) (hu : 0 < u) (hne : 1 - u / (4 + u) ≠ 0) :
    4 * (u / (4 + u)) / (1 - u / (4 + u)) = u := by
  field_simp
  ring

/-- At the carbonyl mole fraction x = u/(4+u), the transport factor is f = u/(4(1+u)²). -/
theorem transport_factor_in_terms_of_u (u : ℝ) (hu : 0 < u) :
    u / (4 + u) * (1 - u / (4 + u)) / (1 + 3 * (u / (4 + u))) ^ 2 = u / (4 * (1 + u) ^ 2) := by
  field_simp
  ring

/-- At the carbonyl mole fraction x = u/(4+u), the mass-action quotient is Q = u(4+u)³/4⁴. -/
theorem mass_action_quotient_in_terms_of_u (u : ℝ) (hu : 0 < u) (hne : (1 - u / (4 + u)) ^ 4 ≠ 0) :
    u / (4 + u) / (1 - u / (4 + u)) ^ 4 = u * (4 + u) ^ 3 / 4 ^ 4 := by
  field_simp
  ring

/-- For two faces with composition variables u and v, the transport factor at the first minus that at the second is (u−v)(1−uv)/(4(1+u)²(1+v)²). -/
theorem transport_factor_difference_factorizes (u v : ℝ) (hu : 0 < u) (hv : 0 < v) :
    u / (4 * (1 + u) ^ 2) - v / (4 * (1 + v) ^ 2) = (u - v) * (1 - u * v) / (4 * (1 + u) ^ 2 * (1 + v) ^ 2) := by
  field_simp
  ring

/-- For the general reaction, the factor j − x(j−k) that multiplies J in Fick's law with Stefan flow equals w = j(1−x) + kx. -/
theorem general_stefan_factor_eq_w (x j k : ℝ) (hx : 0 < x) (hj : 0 < j) (hk : 0 < k) :
    j - x * (j - k) = j * (1 - x) + k * x := by
  ring

/-- The square of the Stefan factor w, minus 4jk·x(1−x), equals the perfect square (j(1−x) − kx)². -/
theorem stefan_factor_squared_sub_product_is_square (x j k : ℝ) (hx : 0 < x) (hj : 0 < j) (hk : 0 < k) :
    (j * (1 - x) + k * x) ^ 2 - 4 * j * k * x * (1 - x) = (j * (1 - x) - k * x) ^ 2 := by
  ring

/-- With doubled coefficients (j = 2, k = 8), the factor x(1−x)/w², multiplied by 2 for the two moles of nickel per mole of reaction and by 2 for the doubled difference in ln K, equals the original transport factor f. -/
theorem nickel_transport_unchanged_by_doubling_coefficients (x : ℝ) (hx : 0 < x) (hne : (2 * (1 - x) + 8 * x) ^ 2 ≠ 0) :
    2 * 2 * (x * (1 - x) / (2 * (1 - x) + 8 * x) ^ 2) = x * (1 - x) / (1 + 3 * x) ^ 2 := by
  grind

end ChemicalTransportOfNickelAsCarbonyl
